import Mathlib

/-!
# Thermal expansion and elastic compliance of a closed tube

A closed tube holds a liquid under pressure. Its wall is homogeneous, isotropic and linearly elastic, and its ends are free to move unless called anchored. r is the inner radius and L the length, both before warming; t is the wall thickness, a the linear thermal expansivity, tau the uniform temperature rise, Y Young's modulus and nu Poisson's ratio. p is the inside pressure minus the constant outside pressure.

For a wall of any thickness, Lamé's solution gives the stresses due to p at distance x from the axis: radial A − B/x², hoop A + B/x², axial A, with A = p r²/((r + t)² − r²) and B = A (r + t)². ehL and ezL are the resulting hoop and axial strains at the bore. kLame is the cavity compliance, the relative increase of cavity volume per unit pressure to first order.
-/

open Real

namespace ThermalExpansionAndElasticComplianceOf

/-- When the bore radius and the length of the tube both grow by the factor exp(a tau), the logarithm of the cavity volume has the derivative 3a with respect to tau. -/
theorem cavity_expansivity_eq_three_mul_linear (r L a tau : ℝ) (hr : 0 < r) (hL : 0 < L) (ha : 0 < a) (htau : 0 < tau) :
    deriv (fun tau ↦ log (π * (r * exp (a * tau)) ^ 2 * L * exp (a * tau))) tau = 3 * a := by
  have hder : HasDerivAt (fun tau ↦ log (π * (r * exp (a * tau)) ^ 2 * L * exp (a * tau))) _ tau :=
    (((((((hasDerivAt_id' _).const_mul a).exp.const_mul r).fun_pow 2).const_mul π).mul_const L).fun_mul ((hasDerivAt_id' _).const_mul a).exp).log (by positivity)
  rw [hder.deriv]
  field_simp
  ring

/-- In units of r/(Y t), the thin-wall cavity compliance is 5/2 − 2 nu with free ends and 2(1 − nu²) with anchored ends. The difference of these two factors is (1 − 2 nu)²/2. -/
theorem free_sub_anchored_compliance_factor (nu : ℝ) (hnu : 0 < nu) :
    5 / 2 - 2 * nu - 2 * (1 - nu ^ 2) = (1 - 2 * nu) ^ 2 / 2 := by
  ring

/-- The derivative of Lamé's radial stress with respect to the distance x from the axis is 2B/x³. -/
theorem deriv_lame_radial_stress (x r t p A B : ℝ) (hx : 0 < x) (hr : 0 < r) (ht : 0 < t) (hp : 0 < p)
    (hne : (r + t) ^ 2 - r ^ 2 ≠ 0) (eA : A = p * r ^ 2 / ((r + t) ^ 2 - r ^ 2))
    (eB : B = A * (r + t) ^ 2) :
    deriv (fun x ↦ p * r ^ 2 / ((r + t) ^ 2 - r ^ 2) - p * r ^ 2 / ((r + t) ^ 2 - r ^ 2) * (r + t) ^ 2 / x ^ 2) x = 2 * B / x ^ 3 := by
  subst eB eA
  have hder : HasDerivAt (fun x ↦ p * r ^ 2 / ((r + t) ^ 2 - r ^ 2) - p * r ^ 2 / ((r + t) ^ 2 - r ^ 2) * (r + t) ^ 2 / x ^ 2) _ x :=
    ((hasDerivAt_const _ (p * r ^ 2 / ((r + t) ^ 2 - r ^ 2) * (r + t) ^ 2)).fun_div ((hasDerivAt_id' _).fun_pow 2) (by positivity)).const_sub (p * r ^ 2 / ((r + t) ^ 2 - r ^ 2))
  rw [hder.deriv]
  field_simp
  ring

/-- At the inner surface of the wall, Lamé's radial stress equals −p. -/
theorem lame_radial_stress_at_bore (r t p A B : ℝ) (hr : 0 < r) (ht : 0 < t) (hp : 0 < p) (hne : (r + t) ^ 2 - r ^ 2 ≠ 0)
    (eA : A = p * r ^ 2 / ((r + t) ^ 2 - r ^ 2)) (eB : B = A * (r + t) ^ 2) :
    A - B / r ^ 2 = -p := by
  subst eB eA
  field_simp
  ring

/-- Twice the hoop strain plus the axial strain at the bore, divided by p, equals the cavity compliance (3(1 − 2 nu) r² + 2(1 + nu)(r + t)²)/(Y((r + t)² − r²)). -/
theorem lame_cavity_compliance_from_strains (r t Y p nu A B ehL ezL kLame : ℝ) (hr : 0 < r) (ht : 0 < t) (hY : 0 < Y) (hp : 0 < p)
    (hnu : 0 < nu) (hne : (r + t) ^ 2 - r ^ 2 ≠ 0) (hne1 : Y * ((r + t) ^ 2 - r ^ 2) ≠ 0)
    (eA : A = p * r ^ 2 / ((r + t) ^ 2 - r ^ 2)) (eB : B = A * (r + t) ^ 2)
    (eehL : ehL = (A + B / r ^ 2 - nu * (A - B / r ^ 2 + A)) / Y)
    (eezL : ezL = (A - 2 * nu * A) / Y)
    (ekLame : kLame = (3 * (1 - 2 * nu) * r ^ 2 + 2 * (1 + nu) * (r + t) ^ 2) / (Y * ((r + t) ^ 2 - r ^ 2))) :
    (2 * ehL + ezL) / p = kLame := by
  subst ekLame eezL eehL eB eA
  field_simp
  ring

end ThermalExpansionAndElasticComplianceOf
